import Mathlib

/-!
# Bleaching of a photoresist film: boundary values and the clearing-dose integrand

Monochromatic light of constant intensity I₀ enters a resist film at normal incidence, without scattering or reflection. The intensity I and unconverted fraction m at depth z and time t obey the Dill equations ∂I/∂z = −(Am + B)I and ∂m/∂t = −CIm. Here A and B are the bleachable and background absorption coefficients, C is the bleaching rate constant, and E = I₀t is the incident dose.

In the theorems, x = Az is the scaled depth and y = CE the scaled dose. For B = 0 the solution is m = 1/(1 + e⁻ˣ(eʸ − 1)) and I/I₀ = eʸ/(eʸ + eˣ − 1).

With background absorption, b = B/A, and u = C∫I dt is the scaled local dose. The dose that clears the film follows from integrating 1/(1 − e⁻ᵘ + bu) over u.
-/

open Real

namespace BleachingOfAPhotoresistFilmBoundary

/-- At the surface, where the scaled depth is 0, the closed form for I/I₀ equals 1 for every positive scaled dose y. -/
theorem relative_intensity_eq_one_at_surface (y : ℝ) (hy : 0 < y) (hne : exp y + exp 0 - 1 ≠ 0) :
    exp y / (exp y + exp 0 - 1) = 1 := by
  norm_num

/-- At zero dose, the closed form for the unconverted fraction m equals 1 at every positive scaled depth x. -/
theorem unconverted_fraction_eq_one_at_zero_dose (x : ℝ) (hx : 0 < x) (hne : 1 + exp (-x) * (exp 0 - 1) ≠ 0) :
    1 / (1 + exp (-x) * (exp 0 - 1)) = 1 := by
  norm_num

/-- For positive scaled local dose u and positive absorption ratio b = B/A, the integrand 1/(1 − e⁻ᵘ + bu) is the sum of 1/(1 + bu) and the remainder e⁻ᵘ/((1 + bu)(1 − e⁻ᵘ + bu)). -/
theorem clearing_integrand_split_with_background_absorption (u b : ℝ) (hu : 0 < u) (hb : 0 < b) (hne : 1 - exp (-u) + b * u ≠ 0)
    (hne1 : (1 + b * u) * (1 - exp (-u) + b * u) ≠ 0) :
    1 / (1 - exp (-u) + b * u) = 1 / (1 + b * u) + exp (-u) / ((1 + b * u) * (1 - exp (-u) + b * u)) := by
  grind

end BleachingOfAPhotoresistFilmBoundary
